import Mathlib

/-!
# Availability near the dead state and a model metal

A closed body of fixed composition sits in surroundings at constant temperature tz and pressure pz. In its dead state it is in equilibrium at tz and pz, with volume vz. Its availability U + pz·V − tz·S is measured from that state. The small deviations of temperature and volume from the dead state are dt and dv. The body has heat capacity cv at constant volume, isothermal compressibility kap = −(∂V/∂P)_T/V and pressure coefficient bs = (∂P/∂T)_V, all taken at the dead state in the quadratic form.

For a model metal, cv, kap and bs are constants. At temperature t and volume v its pressure is Pm = pz + bs·(t − tz) + ln(vz/v)/kap. Measured from the dead state, its entropy is cv·ln(t/tz) + bs·(v − vz), and its internal energy is cv·(t − tz) + (bs·tz − pz)·(v − vz) − (v·ln(vz/v) + v − vz)/kap.
-/

open Real

namespace AvailabilityNearTheDeadStateAnd

/-- With the first-order changes of entropy and pressure inserted, the quadratic form ½(δT δS − δP δV) of the availability equals a thermal term in dt² plus a mechanical term in dv². -/
theorem availability_quadratic_form_eq_thermal_add_mechanical (tz vz cv kap bs dt dv : ℝ) (htz : 0 < tz) (hvz : 0 < vz) (hcv : 0 < cv) (hkap : 0 < kap)
    (hbs : 0 < bs) :
    (dt * (cv / tz * dt + bs * dv) - (bs * dt - dv / (vz * kap)) * dv) / 2 = cv * dt ^ 2 / (2 * tz) + dv ^ 2 / (2 * vz * kap) := by
  ring

/-- For the model metal, the derivative of the internal energy with respect to temperature at constant volume equals the temperature times the corresponding derivative of the entropy. -/
theorem energy_temperature_deriv_eq_temperature_mul_entropy_deriv (t v tz vz pz cv kap bs : ℝ) (ht : 0 < t) (hv : 0 < v) (htz : 0 < tz) (hvz : 0 < vz)
    (hpz : 0 < pz) (hcv : 0 < cv) (hkap : 0 < kap) (hbs : 0 < bs) :
    deriv (fun t ↦ cv * (t - tz) + (bs * tz - pz) * (v - vz) - (v * log (vz / v) + v - vz) / kap) t = t * deriv (fun t ↦ cv * log (t / tz) + bs * (v - vz)) t := by
  have hder1 : HasDerivAt (fun t ↦ cv * (t - tz) + (bs * tz - pz) * (v - vz) - (v * log (vz / v) + v - vz) / kap) _ t :=
    ((((hasDerivAt_id' _).sub_const tz).const_mul cv).add_const ((bs * tz - pz) * (v - vz))).sub_const ((v * log (vz / v) + v - vz) / kap)
  have hder2 : HasDerivAt (fun t ↦ cv * log (t / tz) + bs * (v - vz)) _ t :=
    ((((hasDerivAt_id' _).div_const tz).log (by positivity)).const_mul cv).add_const (bs * (v - vz))
  rw [hder1.deriv, hder2.deriv]
  field_simp

/-- For the model metal, the derivative of the internal energy with respect to volume at constant temperature equals the temperature times the corresponding derivative of the entropy, minus the pressure. -/
theorem energy_volume_deriv_eq_temperature_mul_entropy_deriv_sub_pressure (t v tz vz pz cv kap bs Pm : ℝ) (ht : 0 < t) (hv : 0 < v) (htz : 0 < tz) (hvz : 0 < vz)
    (hpz : 0 < pz) (hcv : 0 < cv) (hkap : 0 < kap) (hbs : 0 < bs)
    (ePm : Pm = pz + bs * (t - tz) + log (vz / v) / kap) :
    deriv (fun v ↦ cv * (t - tz) + (bs * tz - pz) * (v - vz) - (v * log (vz / v) + v - vz) / kap) v = t * deriv (fun v ↦ cv * log (t / tz) + bs * (v - vz)) v - Pm := by
  subst ePm
  have hder1 : HasDerivAt (fun v ↦ cv * (t - tz) + (bs * tz - pz) * (v - vz) - (v * log (vz / v) + v - vz) / kap) _ v :=
    ((((hasDerivAt_id' _).sub_const vz).const_mul (bs * tz - pz)).const_add (cv * (t - tz))).fun_sub (((((hasDerivAt_id' _).fun_mul (((hasDerivAt_const _ vz).fun_div (hasDerivAt_id' _) (by positivity)).log (by positivity))).fun_add (hasDerivAt_id' _)).sub_const vz).div_const kap)
  have hder2 : HasDerivAt (fun v ↦ cv * log (t / tz) + bs * (v - vz)) _ v :=
    (((hasDerivAt_id' _).sub_const vz).const_mul bs).const_add (cv * log (t / tz))
  rw [hder1.deriv, hder2.deriv]
  field_simp
  ring

end AvailabilityNearTheDeadStateAnd
